import Mathlib

/-!
# Residual B₂O₃ in thermal atomic layer etching of WO₃

In each etching cycle of a WO₃ film, a BCl₃ exposure converts WO₃ into B₂O₃, and an HF exposure then removes B₂O₃. K is the amount by which one full BCl₃ exposure raises the square of the B₂O₃ thickness, and r is the B₂O₃ thickness that one HF exposure removes. For K > r², a residue of thickness (K − r²)/(2r) is left after each HF exposure in the steady state.

Within a BCl₃ exposure, t is the time since its start and y the B₂O₃ thickness at t = 0. BCl₃ diffuses through the B₂O₃ with a quasi-steady linear profile and reacts at once at the WO₃. The thickness at time t is then √(y² + 2Bt), where B is the product of the BCl₃ diffusivity, the BCl₃ concentration just inside the outer surface and the B₂O₃ volume formed per BCl₃ molecule consumed.
-/

open Real

namespace ResidualBOInThermalAtomic

/-- When a B₂O₃ layer grows by r from the steady-state residue (K − r²)/(2r), the square of its thickness rises by exactly K. -/
theorem sq_thickness_gain_from_steady_residue (K r : ℝ) (hK : 0 < K) (hr : 0 < r) :
    ((K - r ^ 2) / (2 * r) + r) ^ 2 - ((K - r ^ 2) / (2 * r)) ^ 2 = K := by
  field_simp
  ring

/-- For the steady-state residue R = (K − r²)/(2r), the ratio 2R/(2R + r) equals 1 − r²/K. -/
theorem steady_residue_ratio_eq_one_sub (K r : ℝ) (hK : 0 < K) (hr : 0 < r) (hne : 2 * ((K - r ^ 2) / (2 * r)) + r ≠ 0) :
    2 * ((K - r ^ 2) / (2 * r)) / (2 * ((K - r ^ 2) / (2 * r)) + r) = 1 - r ^ 2 / K := by
  grind

/-- At K = 3r², the ratio of the steady-state residue to the thickness r removed by one HF exposure is 1. -/
theorem steady_residue_div_r_eq_one_at_three_r_sq (r : ℝ) (hr : 0 < r) :
    (3 * r ^ 2 - r ^ 2) / (2 * r ^ 2) = 1 := by
  field_simp
  ring

end ResidualBOInThermalAtomic
